import Mathlib

/-!
# Darlington loss in an n-well diode string: the voltage of an added diode and the splitting of fit residuals

A clamp consists of identical p⁺/n-well diodes in series, each a vertical pnp transistor that passes only its base current to the next. All share a constant gain β and thermal voltage U = k_BT/q. Ideality is unity, series resistance and collector leakage are absent, and emitter currents far exceed the saturation current I_S.

Here nn is the number of diodes, treated as a positive real; aa = U ln(I/I_S) is the voltage of one diode at the full input current I; and dd = U ln(β+1) is the decrease in junction voltage from one stage to the next. The string voltage is taken as nn·aa − nn(nn−1)/2·dd, the subtracted term being the Darlington loss.

To fit the parameters by least squares, each string is measured at two currents. The voltage residuals of one string at the lower and higher current are ra and rb, respectively.
-/

open Real

namespace DarlingtonLossInAnNWell

/-- At the same input current, the voltage of a string of nn + 1 diodes exceeds that of a string of nn diodes by aa − nn·dd. -/
theorem voltage_increment_of_added_diode (aa dd nn : ℝ) (haa : 0 < aa) (hdd : 0 < dd) (hnn : 0 < nn) :
    (nn + 1) * aa - (nn + 1) * nn / 2 * dd - (nn * aa - nn * (nn - 1) / 2 * dd) = aa - nn * dd := by
  ring

/-- The sum of a string's squared residuals at the two currents equals twice the square of their mean plus half the square of their difference. -/
theorem squared_residuals_split_into_mean_and_difference (ra rb : ℝ) :
    ra ^ 2 + rb ^ 2 = 2 * ((ra + rb) / 2) ^ 2 + (rb - ra) ^ 2 / 2 := by
  ring

end DarlingtonLossInAnNWell
